import Mathlib

/-!
# Likelihood ratio for a decaying latched readout signal

In latched spin readout, a sensor current tells a metastable charge state 1 from a stable charge state 0. J is the current at one instant, J1 and J0 are the different mean currents of the two states, and Sw is the two-sided spectral density (per unit frequency) of the Gaussian white noise. State 1 decays to state 0 at rate W. With the information rate γ = (J1 − J0)²/Sw, the dimensionless decay rate is k = 2W/γ.

For equal priors, the mean error of the likelihood-ratio test after time t exceeds its long-time limit by at most ½ exp(−a γt), where a = qk/2 + q(1 − q)/2 and q may be any number with 0 < q ≤ 1.
-/

open Real

namespace LikelihoodRatioForADecayingLatched

/-- The difference of the squared deviations of the current from J0 and from J1, divided by 2Sw, equals the contrast J1 − J0 times the offset of the current from the midpoint of the two levels, divided by Sw. This is the integrand of the log-likelihood ratio for two constant levels. -/
theorem log_likelihood_integrand_eq_contrast_mul_midpoint_offset (J J1 J0 Sw : ℝ) (hJ : 0 < J) (hJ1 : 0 < J1) (hJ0 : 0 < J0) (hSw : 0 < Sw) :
    ((J - J0) ^ 2 - (J - J1) ^ 2) / (2 * Sw) = (J1 - J0) * (J - (J1 + J0) / 2) / Sw := by
  ring

/-- At q = (1 + k)/2, the expression a = qk/2 + q(1 − q)/2 equals (1 + k)²/8. For k ≤ 1, where this q is allowed, it is the coefficient of γt in the decay exponent of the error bound. -/
theorem exponent_coefficient_at_q_eq_half_one_add_k (k : ℝ) (hk : 0 < k) :
    k / 2 * (1 + k) / 2 + (1 + k) / 2 * (1 - (1 + k) / 2) / 2 = (1 + k) ^ 2 / 8 := by
  ring

end LikelihoodRatioForADecayingLatched
